import Mathlib

/-!
# Zener pinning of a recrystallisation front in copper

A flat recrystallisation front sweeps a fine-grained copper matrix with organic inclusions, leaving no boundaries behind. The inclusions are equal spheres of radius r and volume fraction f, placed independently of the isotropically oriented matrix boundaries. L is the mean linear intercept of the matrix boundary network, counted as if it ran on through the inclusions, with r ≪ L. Front and matrix boundaries have energy g per area; the inclusion surface has equal energy against all copper grains. Each inclusion cut pulls with its greatest force. The driving pressure is then 2(1 − f)g/L, the Zener drag 3fg/(2r), and the net pressure their difference. They balance at the threshold intercept S = 4r(1 − f)/(3f). The number d is the fractional distance below threshold: the matrix intercept is S(1 − d). A spherical new grain, much larger than the inclusions, grows above the radius 1/(1/L − 1/S).
-/

open Real

namespace ZenerPinningOfARecrystallisationFront

/-- When the matrix intercept lies a fraction d below the threshold intercept, the net pressure on the flat front equals the Zener drag times d/(1 − d). -/
theorem net_pressure_below_threshold_intercept (r f g d : ℝ) (hr : 0 < r) (hf : 0 < f) (hg : 0 < g) (hd : 0 < d)
    (hne : 4 * r * (1 - f) / (3 * f) * (1 - d) ≠ 0) (hne1 : 1 - d ≠ 0) :
    2 * (1 - f) * g / (4 * r * (1 - f) / (3 * f) * (1 - d)) - 3 * f * g / (2 * r) = 3 * f * g / (2 * r) * d / (1 - d) := by
  grind

/-- At fixed inclusion radius and matrix intercept, the derivative of the net pressure with respect to the volume fraction f, taken at f = 0, is −g(2/L + 3/(2r)). -/
theorem deriv_net_pressure_at_zero_volume_fraction (r g L : ℝ) (hr : 0 < r) (hg : 0 < g) (hL : 0 < L) :
    deriv (fun f ↦ 2 * (1 - f) * g / L - 3 * f * g / (2 * r)) 0 = (-g) * (2 / L + 3 / (2 * r)) := by
  have hder : HasDerivAt (fun f ↦ 2 * (1 - f) * g / L - 3 * f * g / (2 * r)) _ 0 :=
    (((((hasDerivAt_id' _).const_sub 1).const_mul 2).mul_const g).div_const L).fun_sub ((((hasDerivAt_id' _).const_mul 3).mul_const g).div_const (2 * r))
  rw [hder.deriv]
  ring

/-- For a matrix intercept S(1 − d), the radius above which the new grain grows equals S/d − S. -/
theorem growth_radius_below_threshold_intercept (S d : ℝ) (hS : 0 < S) (hd : 0 < d) (hne : 1 / (S * (1 - d)) - 1 / S ≠ 0)
    (hne1 : S * (1 - d) ≠ 0) :
    1 / (1 / (S * (1 - d)) - 1 / S) = S / d - S := by
  grind

end ZenerPinningOfARecrystallisationFront
